import Mathlib

/-!
# The second threshold of the single-mode laser (Lorenz–Haken model)

Nat identical two-level atoms couple resonantly, with strength g, to one cavity mode, treated semiclassically. The field amplitude, dipole and inversion relax at rates kap, gp and γ∥. Put sg = kap/gp, b = γ∥/gp and D_th = kap·gp/(g²·Nat); the pump parameter r is the field-free inversion divided by D_th. In time τ = gp·t, the Maxwell–Bloch equations read x′ = sg·(y−x), y′ = (r−z)·x−y, z′ = Re(x̄y)−b·z. Here x = x1+i·x2 is the scaled field, y = y1+i·y2 the scaled dipole, and D_th·(r−z) the mean inversion; f1, f2, f4, f5 are the τ-derivatives of x1, y1, x2, y2.

Amplitude and inversion perturbations of steady lasing (z = r−1), proportional to exp(lam·τ), have the characteristic cubic Pc = lam³+A1·lam²+A2·lam+A3, with real root −m and quadratic factor lam²+be·lam+nu. For ex = sg−b−1 > 0, lasing becomes unstable above the second threshold r_H = sg·(sg+b+3)/(sg−b−1). Finally, ex0 = √(2(b+1)(b+2)).
-/

open Real

namespace TheSecondThresholdOfTheSingle

/-- By the field and dipole equations, the product-rule expression for the τ-derivative of Q = Im(x̄y) = x1·y2 − x2·y1 equals −(sg + 1)·Q. -/
theorem out_of_phase_part_decay_rate (r sg x1 x2 y1 y2 z f1 f2 f4 f5 : ℝ) (hr : 0 < r) (hsg : 0 < sg)
    (ef1 : f1 = sg * (y1 - x1)) (ef2 : f2 = (r - z) * x1 - y1) (ef4 : f4 = sg * (y2 - x2))
    (ef5 : f5 = (r - z) * x2 - y2) :
    f1 * y2 + x1 * f5 - f4 * y1 - x2 * f2 = (-(sg + 1)) * (x1 * y2 - x2 * y1) := by
  subst ef5 ef4 ef2 ef1
  ring

/-- In the lasing state z = r − 1, the total inversion Nat·D_th·(r − z) equals kap·gp/g², independent of the atom number and the pump parameter. -/
theorem total_inversion_clamped_in_lasing_state (g kap gp Nat r : ℝ) (hg : 0 < g) (hkap : 0 < kap) (hgp : 0 < gp) (hNat : 0 < Nat)
    (hr : 0 < r) :
    Nat * (kap * gp / (g ^ 2 * Nat) * (r - (r - 1))) = kap * gp / g ^ 2 := by
  field_simp
  ring

/-- The characteristic expression lam·(lam + b)·(lam + sg + 1) + b·(r − 1)·(lam + 2·sg) of the lasing state expands to the cubic Pc with A1 = sg + b + 1, A2 = b·(sg + r) and A3 = 2·sg·b·(r − 1). -/
theorem characteristic_cubic_coefficients (b r sg lam A1 A2 A3 Pc : ℝ) (hb : 0 < b) (hr : 0 < r) (hsg : 0 < sg)
    (eA1 : A1 = sg + b + 1) (eA2 : A2 = b * (sg + r)) (eA3 : A3 = 2 * sg * b * (r - 1))
    (ePc : Pc = lam ^ 3 + A1 * lam ^ 2 + A2 * lam + A3) :
    lam * (lam + b) * (lam + sg + 1) + b * (r - 1) * (lam + 2 * sg) = Pc := by
  subst ePc eA3 eA2 eA1
  ring

/-- The product (lam + m)·(lam² + be·lam + nu) is the monic cubic whose remaining coefficients are m + be, nu + m·be and m·nu. -/
theorem factored_cubic_coefficients (m nu lam be : ℝ) (hm : 0 < m) (hnu : 0 < nu) :
    (lam + m) * (lam ^ 2 + be * lam + nu) = lam ^ 3 + (m + be) * lam ^ 2 + (nu + m * be) * lam + m * nu := by
  ring

/-- With the coefficients of the factored cubic, the combination A1·A2 − A3 equals be·(m² + nu + m·be). -/
theorem stability_combination_of_factored_cubic (m nu be : ℝ) (hm : 0 < m) (hnu : 0 < nu) :
    (m + be) * (nu + m * be) - m * nu = be * (m ^ 2 + nu + m * be) := by
  ring

/-- With the coefficients of the lasing state's cubic, A1·A2 − A3 equals b·[sg·(sg + b + 3) − (sg − b − 1)·r]. -/
theorem stability_combination_in_laser_parameters (b r sg A1 A2 A3 : ℝ) (hb : 0 < b) (hr : 0 < r) (hsg : 0 < sg) (eA1 : A1 = sg + b + 1)
    (eA2 : A2 = b * (sg + r)) (eA3 : A3 = 2 * sg * b * (r - 1)) :
    A1 * A2 - A3 = b * (sg * (sg + b + 3) - (sg - b - 1) * r) := by
  subst eA3 eA2 eA1
  ring

/-- For sg = b + 1 + ex with ex > 0, the difference between r_H and the first threshold r = 1 is (sg + 1)·(sg + b + 1)/(sg − b − 1). -/
theorem second_threshold_minus_first_threshold (b ex : ℝ) (hb : 0 < b) (hex : 0 < ex) (hne : b + 1 + ex - b - 1 ≠ 0) :
    (b + 1 + ex) * (b + 1 + ex + b + 3) / (b + 1 + ex - b - 1) - 1 = (b + 1 + ex + 1) * (b + 1 + ex + b + 1) / (b + 1 + ex - b - 1) := by
  field_simp
  ring

/-- For sg = b + 1 + ex with ex > 0, the second threshold r_H equals ex + 3b + 5 + 2(b + 1)(b + 2)/ex. -/
theorem second_threshold_in_terms_of_bad_cavity_excess (b ex : ℝ) (hb : 0 < b) (hex : 0 < ex) (hne : b + 1 + ex - b - 1 ≠ 0) :
    (b + 1 + ex) * (b + 1 + ex + b + 3) / (b + 1 + ex - b - 1) = ex + 3 * b + 5 + 2 * (b + 1) * (b + 2) / ex := by
  field_simp
  ring

/-- At fixed b > 0, the derivative of r_H with respect to sg vanishes at sg = b + 1 + √(2(b + 1)(b + 2)). -/
theorem second_threshold_stationary_point (b ex0 : ℝ) (hb : 0 < b) (hne : b + 1 + ex0 - b - 1 ≠ 0)
    (eex0 : ex0 = √(2 * (b + 1) * (b + 2))) :
    deriv (fun sg ↦ sg * (sg + b + 3) / (sg - b - 1)) (b + 1 + ex0) = 0 := by
  subst eex0
  have hder : HasDerivAt (fun sg ↦ sg * (sg + b + 3) / (sg - b - 1)) _ (b + 1 + √(2 * (b + 1) * (b + 2))) :=
    ((hasDerivAt_id' _).fun_mul (((hasDerivAt_id' _).add_const b).add_const 3)).fun_div (((hasDerivAt_id' _).sub_const b).sub_const 1) (by positivity)
  rw [hder.deriv]
  grind

end TheSecondThresholdOfTheSingle
